import Mathlib

/-!
# Line tension and fault energy in the growth and shrinkage of a Frank loop

An isolated, circular, extrinsic Frank loop of radius rs in a semiconductor exchanges dilute point defects with the bulk by quasi-steady diffusion, with local equilibrium at its dislocation core. Elasticity is isotropic.

gs is the stacking-fault energy per area and As the fault area per atom. ks = μb²/(4π(1−ν)) is the line-energy prefactor (shear modulus μ, Burgers vector length b, Poisson ratio ν). The length rhos absorbs the cutoff and core energy; in the shrinkage rate it is also the capture radius. kT is the thermal energy, and x is the derivative of loop energy with respect to the number of atoms in the loop, divided by kT.

DI and DV are diffusivity times equilibrium concentration for interstitials and vacancies, and P is their sum. sg is the far interstitial concentration relative to equilibrium. Net capture means interstitial minus vacancy terms, growth positive.
-/

open Real

namespace LineTensionAndFaultEnergyIn

/-- The change in loop energy per added atom, obtained from the radius derivative of the fault and line energies, is the area per atom times an effective fault energy. This effective fault energy is gs plus the line-tension term (ks/rs) ln(8 rs/rhos). -/
theorem loop_energy_per_added_atom (rs gs As rhos ks : ℝ) (hrs : 0 < rs) (hgs : 0 < gs) (hAs : 0 < As) (hrhos : 0 < rhos)
    (hks : 0 < ks) :
    As / (2 * π * rs) * deriv (fun rs ↦ π * rs ^ 2 * gs + 2 * π * ks * rs * (log (8 * rs / rhos) - 1)) rs = As * (gs + ks / rs * log (8 * rs / rhos)) := by
  have hder : HasDerivAt (fun rs ↦ π * rs ^ 2 * gs + 2 * π * ks * rs * (log (8 * rs / rhos) - 1)) _ rs :=
    ((((hasDerivAt_id' _).fun_pow 2).const_mul π).mul_const gs).fun_add (((hasDerivAt_id' _).const_mul (2 * π * ks)).fun_mul (((((hasDerivAt_id' _).const_mul 8).div_const rhos).log (by positivity)).sub_const 1))
  rw [hder.deriv]
  field_simp
  ring

/-- The radius-dependent factor of the line-tension term, ln(8 rs/rhos)/rs, has the derivative (1 − ln(8 rs/rhos))/rs² with respect to the loop radius. -/
theorem deriv_line_tension_radius_factor (rs rhos : ℝ) (hrs : 0 < rs) (hrhos : 0 < rhos) :
    deriv (fun rs ↦ log (8 * rs / rhos) / rs) rs = (1 - log (8 * rs / rhos)) / rs ^ 2 := by
  have hder : HasDerivAt (fun rs ↦ log (8 * rs / rhos) / rs) _ rs :=
    ((((hasDerivAt_id' _).const_mul 8).div_const rhos).log (by positivity)).fun_div (hasDerivAt_id' _) (by positivity)
  rw [hder.deriv]
  field_simp

/-- In the first-order shrinkage rate in an inert ambient, the logarithm from defect capture cancels the one in the line-tension term. It remains as a divisor of the fault energy. -/
theorem inert_shrinkage_rate_log_cancels (rs gs As rhos ks P kT : ℝ) (hrs : 0 < rs) (hgs : 0 < gs) (hAs : 0 < As)
    (hrhos : 0 < rhos) (hks : 0 < ks) (hP : 0 < P) (hkT : 0 < kT)
    (hne : log (8 * rs / rhos) ≠ 0) :
    2 * π * As * P / log (8 * rs / rhos) * As / kT * (gs + ks / rs * log (8 * rs / rhos)) = 2 * π * As ^ 2 * P / kT * (gs / log (8 * rs / rhos) + ks / rs) := by
  field_simp

/-- In an inert ambient, with interstitials and vacancies each contributing half of the transport P, the net capture term equals −P sinh x. -/
theorem inert_net_capture_eq_neg_sinh (x P : ℝ) (hx : 0 < x) (hP : 0 < P) :
    P / 2 * (1 - exp x) - P / 2 * (1 - exp (-x)) = (-P) * sinh x := by
  simp only [Real.sinh_eq, Real.cosh_eq, Real.tanh_eq_sinh_div_cosh]
  field_simp
  ring

/-- When the relative vacancy concentration is 1/sg, as in recombination equilibrium, the net capture term is a product of two factors. One is the difference between sg and exp x, the other is DI + DV exp(−x)/sg. -/
theorem net_capture_factorises_in_recombination_equilibrium (DI DV x sg : ℝ) (hDI : 0 < DI) (hDV : 0 < DV) (hx : 0 < x) (hsg : 0 < sg) :
    DI * (sg - exp x) - DV * (1 / sg - exp (-x)) = (sg - exp x) * (DI + DV * exp (-x) / sg) := by
  simp only [Real.exp_add, Real.exp_sub, Real.exp_neg]
  field_simp
  ring

end LineTensionAndFaultEnergyIn
